import Mathlib

/-!
# Turn-off voltage and resistance-charge product of a drift layer

An n-type drift layer has thickness W, permittivity ep, uniform fully ionised donor density Nd and constant electron mobility m; q is the elementary charge. Its specific on-resistance times its removable charge per area is W²/m.

At turn-off, electron supply at the junction stops and a constant current density J empties the layer quasi-statically. After time t, up to full depletion, the depleted width is w = J·t/(q·Nd), and the voltage across it is q·Nd·w²/(2·ep).

Breakdown occurs at voltage VB, when the peak field reaches the critical value Ec, independent of doping and thickness. The charge fraction g is defined by q·Nd·W = g·ep·Ec. For 0 < g ≤ 1 the layer is fully depleted at breakdown, and W = VB/(Ec·(1 − g/2)). The theorems are algebraic steps from these relations.
-/

open Real

namespace TurnOffVoltageAndResistanceCharge

/-- With the depleted width w = J·t/(q·Nd), the voltage q·Nd·w²/(2·ep) equals the full-depletion voltage q·Nd·W²/(2·ep) times (t/τ)², where τ = q·Nd·W/J. -/
theorem depletion_voltage_quadratic_in_time (W Nd q ep J t : ℝ) (hW : 0 < W) (hNd : 0 < Nd) (hq : 0 < q) (hep : 0 < ep) (hJ : 0 < J)
    (ht : 0 < t) :
    q * Nd * (J * t / (q * Nd)) ^ 2 / (2 * ep) = q * Nd * W ^ 2 / (2 * ep) * (t * J / (q * Nd * W)) ^ 2 := by
  field_simp

/-- With the thickness W = VB/(Ec·(1 − g/2)), the resistance-charge product W²/m equals VB²/(m·Ec²·(1 − g/2)²). -/
theorem resistance_charge_product_from_breakdown_voltage (m Ec VB g : ℝ) (hm : 0 < m) (hEc : 0 < Ec) (hVB : 0 < VB) (hg : 0 < g)
    (hne : Ec * (1 - g / 2) ≠ 0) (hne1 : m * Ec ^ 2 * (1 - g / 2) ^ 2 ≠ 0) :
    (VB / (Ec * (1 - g / 2))) ^ 2 / m = VB ^ 2 / (m * Ec ^ 2 * (1 - g / 2) ^ 2) := by
  field_simp

end TurnOffVoltageAndResistanceCharge
